import Mathlib

/-!
# Identities for comparing the PBE, RPBE, revPBE and SOGGA exchange enhancement factors

A generalized gradient approximation multiplies the local exchange energy density by an enhancement factor F = 1 + Δ, which depends on the reduced density gradient s. With positive constants mu and kap, put x = s², y = mu·s²/kap and Δ = kap·g(y). Form P has g = y/(1 + y); form R has g = 1 − exp(−y).

PBE uses form P and RPBE form R, both with kap = ka; revPBE uses form P with kap = kb. These three share mu. SOGGA uses the mean of the two forms, with kap = ks and with rr·mu in place of mu. A curve's rate is dΔ/dx, written as a function of the level u = Δ it has reached. In the theorems the constants are arbitrary positive numbers.
-/

open Real

namespace IdentitiesForComparingThePbeRpbe

/-- The expressions 1/(rr·mu·s²) + 1/(2·ks) and 1/ks, which serve as lower bounds on 1/Δ for SOGGA, add up with weights rr and 1 − rr to 1/(mu·s²) + (1 − rr/2)/ks. -/
theorem weighted_sum_of_sogga_bounds (s mu ks rr : ℝ) (hs : 0 < s) (hmu : 0 < mu) (hks : 0 < ks) (hrr : 0 < rr) :
    rr * (1 / (rr * mu * s ^ 2) + 1 / (2 * ks)) + (1 - rr) / ks = 1 / (mu * s ^ 2) + (1 - rr / 2) / ks := by
  field_simp
  ring

/-- At the same level u, the RPBE rate mu·(1 − u/ka) minus the revPBE rate mu·(1 − u/kb)² equals mu·u·(u* − u)/kb², where u* = kb·(2 − kb/ka). -/
theorem rpbe_minus_revpbe_rate_factorization (u mu ka kb : ℝ) (hu : 0 < u) (hmu : 0 < mu) (hka : 0 < ka) (hkb : 0 < kb) :
    mu * (1 - u / ka) - mu * (1 - u / kb) ^ 2 = mu * u * (kb * (2 - kb / ka) - u) / kb ^ 2 := by
  field_simp
  ring

/-- The constant ka minus the level u* = kb·(2 − kb/ka), at which the RPBE and revPBE rate expressions agree, equals (kb − ka)²/ka. -/
theorem gap_between_ka_and_equal_rate_level (ka kb : ℝ) (hka : 0 < ka) (hkb : 0 < kb) :
    ka - kb * (2 - kb / ka) = (kb - ka) ^ 2 / ka := by
  field_simp
  ring

/-- At the same level u, the PBE rate minus the rate of form R with the SOGGA constants, both divided by mu, is the quadratic u²/ka² − (2/ka − rr/ks)·u + 1 − rr. -/
theorem pbe_minus_sogga_bound_rate_quadratic (u ka ks rr : ℝ) (hu : 0 < u) (hka : 0 < ka) (hks : 0 < ks) (hrr : 0 < rr) :
    (1 - u / ka) ^ 2 - rr * (1 - u / ks) = u ^ 2 / ka ^ 2 - (2 / ka - rr / ks) * u + 1 - rr := by
  ring

end IdentitiesForComparingThePbeRpbe
